import Mathlib

/-!
# Gas void at an element–dioxide interface: work of formation and growth

An element and its dioxide, both at unit activity, react at constant temperature: M + MO₂ ⇌ 2 MO(g). The ideal gas MO, at pressure p, fills a spherical void of radius r in fluid-like oxide of surface tension gs. With equilibrium MO pressure pm and external pressure pe, forming the void takes the work (4πr³/3)[p·log(p/pm) − p + pe] + 4πr²·gs, where log is the natural logarithm. A fast reaction keeps p = pm, giving 4πr²·gs − 4πr³·D/3, where D = pm − pe. For D > 0 the critical radius is 2·gs/D.

In unbounded, incompressible Newtonian oxide of viscosity eta, without inertia, dr/dt = (r·D − 2·gs)/(4·eta). The radius is r0 initially and rt at time t.

A void lying in the interface consists of two spherical caps; th is the angle between a cap and the interface plane, measured through the gas.
-/

open Real

namespace GasVoidAtAnElementDioxide

/-- The volume term of the work of forming a void, taken per unit volume, is p·log(p/pm) − p + pe. Its derivative with respect to the gas pressure p is log(p/pm). -/
theorem pressure_derivative_of_void_work_per_volume (p pm pe : ℝ) (hp : 0 < p) (hpm : 0 < pm) (hpe : 0 < pe) :
    deriv (fun p ↦ p * log (p / pm) - p + pe) p = log (p / pm) := by
  have hder : HasDerivAt (fun p ↦ p * log (p / pm) - p + pe) _ p :=
    (((hasDerivAt_id' _).fun_mul (((hasDerivAt_id' _).div_const pm).log (by positivity))).fun_sub (hasDerivAt_id' _)).add_const pe
  rw [hder.deriv]
  field_simp
  ring

/-- For a positive excess pressure D, the work 4πr²·gs − 4πr³·D/3 of forming a spherical void equals 16π·gs³/(3D²) at the critical radius r = 2·gs/D. -/
theorem work_of_formation_at_critical_radius (gs D : ℝ) (hgs : 0 < gs) (hD : 0 < D) :
    4 * π * (2 * gs / D) ^ 2 * gs - 4 * π * (2 * gs / D) ^ 3 * D / 3 = 16 * π * gs ^ 3 / (3 * D ^ 2) := by
  field_simp
  ring

/-- For a positive excess pressure D, the radius rt = 2·gs/D + (r0 − 2·gs/D)·exp(D·t/(4·eta)) satisfies the viscous rate law at times t > 0: its time derivative is (rt·D − 2·gs)/(4·eta). -/
theorem exponential_radius_satisfies_viscous_rate_law (gs D eta t r0 rt : ℝ) (hgs : 0 < gs) (hD : 0 < D) (heta : 0 < eta) (ht : 0 < t)
    (hr0 : 0 < r0) (ert : rt = 2 * gs / D + (r0 - 2 * gs / D) * exp (D * t / (4 * eta))) :
    deriv (fun t ↦ 2 * gs / D + (r0 - 2 * gs / D) * exp (D * t / (4 * eta))) t = (rt * D - 2 * gs) / (4 * eta) := by
  subst ert
  have hder : HasDerivAt (fun t ↦ 2 * gs / D + (r0 - 2 * gs / D) * exp (D * t / (4 * eta))) _ t :=
    ((((hasDerivAt_id' _).const_mul D).div_const (4 * eta)).exp.const_mul (r0 - 2 * gs / D)).const_add (2 * gs / D)
  rw [hder.deriv]
  field_simp
  ring

/-- The shape factor 2 − 3·cos(th) + cos³(th) of a spherical cap with angle th equals (1 − cos(th))²·(2 + cos(th)). -/
theorem spherical_cap_shape_factor_factorization (th : ℝ) (hth : 0 < th) :
    (1 - cos th) ^ 2 * (2 + cos th) = 2 - 3 * cos th + (cos th) ^ 3 := by
  ring

end GasVoidAtAnElementDioxide
